import Mathlib

/-!
# Boron incorporation in a growing germanium film

A planar germanium film grows at the rate G (thickness per time) while boron arrives from the gas. Fd is the number of boron atoms striking unit area per unit time, and s is the probability that an arriving atom is initially captured. Captured boron stays on the surface until it is buried, or until it desorbs where desorption is included. The concentration being buried is taken as the surface density (atoms per area) divided by a constant length D. Boron in the solid does not diffuse.

Without desorption, and with no boron on the surface at the start, Cx is the concentration buried when the film thickness is x. With desorption, boron leaves the surface at the rate k times its surface density, and the steady state is considered. The net capture probability then counts only the boron that ends up buried.
-/

open Real

namespace BoronIncorporationInAGrowingGermanium

/-- Without desorption, the surface density s·Fd·D/G·(1 − exp(−x/D)) satisfies the boron balance. Its rate of change, written as G times its derivative with respect to thickness, equals the captured flux s·Fd minus the buried flux G·Cx. -/
theorem surface_boron_satisfies_balance_without_desorption (s Fd G D x Cx : ℝ) (hs : 0 < s) (hFd : 0 < Fd) (hG : 0 < G) (hD : 0 < D) (hx : 0 < x)
    (eCx : Cx = s * Fd / G * (1 - exp ((-x) / D))) :
    G * deriv (fun x ↦ s * Fd * D / G * (1 - exp ((-x) / D))) x = s * Fd - G * Cx := by
  subst eCx
  have hder : HasDerivAt (fun x ↦ s * Fd * D / G * (1 - exp ((-x) / D))) _ x :=
    (((hasDerivAt_id' _).fun_neg.div_const D).exp.const_sub 1).const_mul (s * Fd * D / G)
  rw [hder.deriv]
  field_simp
  ring

/-- With desorption, the steady boron concentration s·Fd/(G + k·D) has the logarithmic slope d ln C/d ln G = −G/(G + k·D) at fixed s, Fd, k and D. -/
theorem log_slope_of_boron_concentration_with_desorption (s Fd G D k : ℝ) (hs : 0 < s) (hFd : 0 < Fd) (hG : 0 < G) (hD : 0 < D) (hk : 0 < k) :
    G * deriv (fun G ↦ log (s * Fd / (G + k * D))) G = (-G) / (G + k * D) := by
  have hder : HasDerivAt (fun G ↦ log (s * Fd / (G + k * D))) _ G :=
    ((hasDerivAt_const _ (s * Fd)).fun_div ((hasDerivAt_id' _).add_const (k * D)) (by positivity)).log (by positivity)
  rw [hder.deriv]
  field_simp
  ring

/-- For the net capture probability s·G/(G + k·D), −1 plus its logarithmic slope with respect to the growth rate equals −G/(G + k·D), at fixed s, k and D. -/
theorem log_slope_from_net_capture_probability (s G D k : ℝ) (hs : 0 < s) (hG : 0 < G) (hD : 0 < D) (hk : 0 < k) :
    (-1) + G * deriv (fun G ↦ log (s * G / (G + k * D))) G = (-G) / (G + k * D) := by
  have hder : HasDerivAt (fun G ↦ log (s * G / (G + k * D))) _ G :=
    (((hasDerivAt_id' _).const_mul s).fun_div ((hasDerivAt_id' _).add_const (k * D)) (by positivity)).log (by positivity)
  rw [hder.deriv]
  field_simp
  ring

end BoronIncorporationInAGrowingGermanium
